import Mathlib

/-!
# Solvent melting and the segregation coefficient from the liquidus slope

A dilute solute is distributed between a crystal and its melt, which coexist in equilibrium at fixed pressure. The solute obeys Henry's law in both phases. The pure solvent melts at the temperature T_m with molar latent heat L, and R is the gas constant. The molar heat capacity of the pure liquid solvent exceeds that of the pure solid by a constant amount.

The symbols are dimensionless: th = T/T_m is the reduced temperature, Lam = L/(R·T_m) the reduced latent heat, and q the heat capacity difference, liquid minus solid, divided by R. The segregation coefficient k is the ratio of the solute mole fraction in the solid to that in the liquid, in the dilute limit. With x_l the solute mole fraction in the liquid, m = −(dT/dx_l)/T_m is the reduced liquidus slope at x_l = 0, taken with a minus sign.
-/

open Real

namespace SolventMeltingAndTheSegregationCoefficient

/-- The chemical potential of the pure liquid solvent minus that of the pure solid, divided by R·T_m, has the derivative −Lam with respect to the reduced temperature at the melting point. The heat capacity difference q does not enter this value. -/
theorem deriv_solvent_potential_difference_at_melting (q Lam : ℝ) (hq : 0 < q) (hLam : 0 < Lam) :
    deriv (fun th ↦ Lam + q * (th - 1) - th * (Lam + q * log th)) 1 = -Lam := by
  have hder : HasDerivAt (fun th ↦ Lam + q * (th - 1) - th * (Lam + q * log th)) _ 1 :=
    ((((hasDerivAt_id' _).sub_const 1).const_mul q).const_add Lam).fun_sub ((hasDerivAt_id' _).fun_mul ((((hasDerivAt_id' _).log (by positivity)).const_mul q).const_add Lam))
  rw [hder.deriv]
  norm_num

/-- When the segregation coefficient is inferred from the reduced liquidus slope as 1 − Lam·m, its logarithmic derivative with respect to m (relative change per relative change of m) is −(1 − k)/k at m = (1 − k)/Lam. -/
theorem relative_sensitivity_of_segregation_coefficient_to_slope (k Lam : ℝ) (hk : 0 < k) (hLam : 0 < Lam) (hne : 1 - Lam * ((1 - k) / Lam) ≠ 0) :
    deriv (fun m ↦ 1 - Lam * m) ((1 - k) / Lam) * ((1 - k) / Lam) / (1 - Lam * ((1 - k) / Lam)) = (-(1 - k)) / k := by
  have hder : HasDerivAt (fun m ↦ 1 - Lam * m) _ ((1 - k) / Lam) :=
    ((hasDerivAt_id' _).const_mul Lam).const_sub 1
  rw [hder.deriv]
  grind

end SolventMeltingAndTheSegregationCoefficient
